import Mathlib

/-!
# Level spacings and anharmonicity of q-deformed oscillators and the transmon

Three oscillator ladders are compared. n is the level number (real in the theorems), nu = n+1/2, fₙ = (Eₙ₊₁−Eₙ)/h is the transition frequency and αₙ = fₙ−fₙ₊₁ the anharmonicity. The expansion Eₙ = const + ħωₑ(nu − x·nu² + y·nu³ + …) defines ωₑ and the anharmonicity constants x and y.

Two q-deformed oscillators have Eₙ = ħω([n]+[n+1])/2. In the Arik–Coon oscillator, [n] = (1−qⁿ)/(1−q), with q = exp(−s), s>0. In the symmetric oscillator, [n] = sin(n·tau)/sin(tau), with 0<tau<π.

A transmon with charging energy E_C, Josephson energy E_J and small xi = √(2E_C/E_J) has, expanded within one cosine well, H = −E_J + E_C(4(b†b+1/2)/xi − X⁴/12 + xi·X⁶/360 − …). Here b, b† are boson operators with number states |n⟩, and X = b+b†. The X⁴ and X⁶ terms are treated as perturbations.
-/

open Real

namespace LevelSpacingsAndAnharmonicityOfQ

/-- Going from level n to level n+1 raises nu² by 2(n+1). -/
theorem step_in_nu_squared (n : ℝ) :
    (n + 3 / 2) ^ 2 - (n + 1 / 2) ^ 2 = 2 * (n + 1) := by
  ring

/-- Going from level n to level n+1 raises nu³ by 3(n+1)² + 1/4. -/
theorem step_in_nu_cubed (n : ℝ) :
    (n + 3 / 2) ^ 3 - (n + 1 / 2) ^ 3 = 3 * (n + 1) ^ 2 + 1 / 4 := by
  ring

/-- For levels nu − x·nu² + y·nu³ in units of ħωₑ, with x and y positive, the combination hαₙ = 2Eₙ₊₁ − Eₙ − Eₙ₊₂ equals 2x − 3y(2n+3). -/
theorem anharmonicity_of_cubic_spectrum (n x y : ℝ) (hx : 0 < x) (hy : 0 < y) :
    2 * (n + 3 / 2 - x * (n + 3 / 2) ^ 2 + y * (n + 3 / 2) ^ 3) - (n + 1 / 2 - x * (n + 1 / 2) ^ 2 + y * (n + 1 / 2) ^ 3) - (n + 5 / 2 - x * (n + 5 / 2) ^ 2 + y * (n + 5 / 2) ^ 3) = 2 * x - 3 * y * (2 * n + 3) := by
  ring

/-- In units of ħω, the Arik–Coon energy ceiling 1/(1−q) minus the ground energy 1/2 equals the first level spacing (1+q)/2 divided by 1−q. -/
theorem arik_coon_ceiling_minus_ground_energy (q : ℝ) (hq : 0 < q) (hne : 1 - q ≠ 0) :
    1 / (1 - q) - 1 / 2 = (1 + q) / 2 / (1 - q) := by
  field_simp
  ring

/-- The Arik–Coon energy in units of ħω, (1 − cosh(s/2)·exp(−s·nu))/(1 − exp(−s)), has derivative s·cosh(s/2)/(1 − exp(−s)) with respect to nu at nu = 0. This slope is ωₑ/ω. -/
theorem arik_coon_energy_slope_at_nu_zero (s : ℝ) (hs : 0 < s) (hne : 1 - exp (-s) ≠ 0) :
    deriv (fun nu ↦ (1 - cosh (s / 2) * exp ((-s) * nu)) / (1 - exp (-s))) 0 = s * cosh (s / 2) / (1 - exp (-s)) := by
  have hder : HasDerivAt (fun nu ↦ (1 - cosh (s / 2) * exp ((-s) * nu)) / (1 - exp (-s))) _ 0 :=
    ((((hasDerivAt_id' _).const_mul (-s)).exp.const_mul (cosh (s / 2))).const_sub 1).div_const (1 - exp (-s))
  rw [hder.deriv]
  simp
  ring

/-- The energy of the symmetric oscillator in units of ħω, sin(tau·nu)/(2 sin(tau/2)), has derivative tau/(2 sin(tau/2)) with respect to nu at nu = 0. This slope is ωₑ/ω. -/
theorem symmetric_energy_slope_at_nu_zero (tau : ℝ) (htau : 0 < tau) (hne : 2 * sin (tau / 2) ≠ 0) :
    deriv (fun nu ↦ sin (tau * nu) / (2 * sin (tau / 2))) 0 = tau / (2 * sin (tau / 2)) := by
  have hder : HasDerivAt (fun nu ↦ sin (tau * nu) / (2 * sin (tau / 2))) _ 0 :=
    ((hasDerivAt_id' _).const_mul tau).sin.div_const (2 * sin (tau / 2))
  rw [hder.deriv]
  norm_num

/-- The squares of the three coefficients of X²|n⟩ in the number basis, whose sum is ⟨n|X⁴|n⟩, add up to 6·nu² + 3/2. -/
theorem diagonal_element_of_quartic_term (n : ℝ) :
    (n + 1) * (n + 2) + (2 * n + 1) ^ 2 + n * (n - 1) = 6 * (n + 1 / 2) ^ 2 + 3 / 2 := by
  ring

/-- The squares of the four coefficients of X³|n⟩ in the number basis, whose sum is ⟨n|X⁶|n⟩, add up to 20·nu³ + 25·nu. -/
theorem diagonal_element_of_sextic_term (n : ℝ) :
    (n + 1) * (n + 2) * (n + 3) + 9 * (n + 1) ^ 3 + 9 * n ^ 3 + n * (n - 1) * (n - 2) = 20 * (n + 1 / 2) ^ 3 + 25 * (n + 1 / 2) := by
  ring

/-- The four terms |⟨m|X⁴|n⟩|²/(n−m) with m = n±2 and m = n±4, written out as polynomials in n, add up to −(68·nu³ + 67·nu). -/
theorem second_order_sum_of_quartic_term (n : ℝ) :
    ((4 * n - 2) ^ 2 * n * (n - 1) - (4 * n + 6) ^ 2 * (n + 1) * (n + 2)) / 2 + (n * (n - 1) * (n - 2) * (n - 3) - (n + 1) * (n + 2) * (n + 3) * (n + 4)) / 4 = -(68 * (n + 1 / 2) ^ 3 + 67 * (n + 1 / 2)) := by
  ring

/-- In units of E_C, the first-order corrections from X⁴ and X⁶ and the second-order correction from X⁴ to a transmon level add up to −nu²/2 − 1/8 − xi·(nu³/16 + 3·nu/64). -/
theorem transmon_energy_corrections_combined (nu xi : ℝ) (hnu : 0 < nu) (hxi : 0 < xi) :
    (-(6 * nu ^ 2 + 3 / 2)) / 12 + xi * (20 * nu ^ 3 + 25 * nu) / 360 - xi * (68 * nu ^ 3 + 67 * nu) / 576 = (-nu ^ 2) / 2 - 1 / 8 - xi * (nu ^ 3 / 16 + 3 * nu / 64) := by
  ring

/-- For the transmon levels taken through order xi, the spacing hfₙ between levels n and n+1 is 4/xi − (n+1) − xi·(3(n+1)² + 1)/16 in units of E_C. -/
theorem transmon_level_spacing (n xi : ℝ) (hxi : 0 < xi) :
    4 * (n + 3 / 2) / xi - (n + 3 / 2) ^ 2 / 2 - xi * ((n + 3 / 2) ^ 3 / 16 + 3 * (n + 3 / 2) / 64) - (4 * (n + 1 / 2) / xi - (n + 1 / 2) ^ 2 / 2 - xi * ((n + 1 / 2) ^ 3 / 16 + 3 * (n + 1 / 2) / 64)) = 4 / xi - (n + 1) - xi * (3 * (n + 1) ^ 2 + 1) / 16 := by
  ring

/-- For the transmon spacings taken through order xi, the difference hαₙ = hfₙ − hfₙ₊₁ is 1 + 3·xi·(2n+3)/16 in units of E_C. -/
theorem transmon_anharmonicity (n xi : ℝ) (hxi : 0 < xi) :
    4 / xi - (n + 1) - xi * (3 * (n + 1) ^ 2 + 1) / 16 - (4 / xi - (n + 2) - xi * (3 * (n + 2) ^ 2 + 1) / 16) = 1 + 3 * xi * (2 * n + 3) / 16 := by
  ring

end LevelSpacingsAndAnharmonicityOfQ
